import Mathlib

/-!
# Capacitance of a two-layer spacer under permittivity changes

A spacer between a gate and a contact consists of two flat dielectric layers parallel to the electrodes, with no free charge in the layers or at their interface. Layer 1 touches the gate and has permittivity ea; layer 2 touches the contact and has permittivity eb. Both are absolute permittivities. Each layer has area A and thickness d, and U is the potential of the gate relative to the contact.

The premises are the capacitance (A/d)·ea·eb/(ea + eb), called Cs for the original permittivities, and the original field magnitudes F1 = eb/(ea + eb)·U/d in layer 1 and F2 = ea/(ea + eb)·U/d in layer 2. The positive quantity s is a finite permittivity change: either an increase of ea alone, or a shift that lowers ea and raises eb by the same amount.
-/

open Real

namespace CapacitanceOfATwoLayerSpacer

/-- The derivative of the capacitance with respect to the permittivity of layer 1 is the layer volume times the square of the field in that layer, divided by the square of the voltage. -/
theorem deriv_capacitance_layer_one_eq_field_sq (ea eb A d U F1 : ℝ) (hea : 0 < ea) (heb : 0 < eb) (hA : 0 < A) (hd : 0 < d) (hU : 0 < U)
    (eF1 : F1 = eb / (ea + eb) * U / d) :
    deriv (fun ea ↦ A / d * ea * eb / (ea + eb)) ea = A * d * F1 ^ 2 / U ^ 2 := by
  subst eF1
  have hder : HasDerivAt (fun ea ↦ A / d * ea * eb / (ea + eb)) _ ea :=
    (((hasDerivAt_id' _).const_mul (A / d)).mul_const eb).fun_div ((hasDerivAt_id' _).add_const eb) (by positivity)
  rw [hder.deriv]
  field_simp
  ring

/-- The derivative of the capacitance with respect to the permittivity of layer 2 is the layer volume times the square of the field in that layer, divided by the square of the voltage. -/
theorem deriv_capacitance_layer_two_eq_field_sq (ea eb A d U F2 : ℝ) (hea : 0 < ea) (heb : 0 < eb) (hA : 0 < A) (hd : 0 < d) (hU : 0 < U)
    (eF2 : F2 = ea / (ea + eb) * U / d) :
    deriv (fun eb ↦ A / d * ea * eb / (ea + eb)) eb = A * d * F2 ^ 2 / U ^ 2 := by
  subst eF2
  have hder : HasDerivAt (fun eb ↦ A / d * ea * eb / (ea + eb)) _ eb :=
    ((hasDerivAt_id' _).const_mul (A / d * ea)).fun_div ((hasDerivAt_id' _).const_add ea) (by positivity)
  rw [hder.deriv]
  field_simp
  ring

/-- When the permittivity of layer 1 increases by s, the capacitance changes by A·d·s/U² times the product of the fields in layer 1 before and after the increase. -/
theorem capacitance_change_eq_old_field_mul_new_field (ea eb A d U s Cs F1 : ℝ) (hea : 0 < ea) (heb : 0 < eb) (hA : 0 < A) (hd : 0 < d)
    (hU : 0 < U) (hs : 0 < s) (eCs : Cs = A / d * ea * eb / (ea + eb))
    (eF1 : F1 = eb / (ea + eb) * U / d) :
    A / d * (ea + s) * eb / (ea + s + eb) - Cs = A * d / U ^ 2 * s * F1 * (eb / (ea + s + eb) * U / d) := by
  subst eF1 eCs
  field_simp
  ring

/-- When the permittivity of layer 1 increases by s, the capacitance changes by the first-order term A·d·s·F1²/U² times the factor (ea + eb)/(ea + eb + s). -/
theorem capacitance_change_eq_linear_term_mul_correction (ea eb A d U s Cs F1 : ℝ) (hea : 0 < ea) (heb : 0 < eb) (hA : 0 < A) (hd : 0 < d)
    (hU : 0 < U) (hs : 0 < s) (eCs : Cs = A / d * ea * eb / (ea + eb))
    (eF1 : F1 = eb / (ea + eb) * U / d) :
    A / d * (ea + s) * eb / (ea + s + eb) - Cs = A * d / U ^ 2 * s * F1 ^ 2 * (ea + eb) / (ea + eb + s) := by
  subst eF1 eCs
  field_simp
  ring

/-- When the permittivity of layer 1 falls by s and that of layer 2 rises by s, the relative change in capacitance is −(eb − ea)·s/(ea·eb) − s²/(ea·eb). -/
theorem relative_capacitance_change_of_opposite_shifts (ea eb A d s Cs : ℝ) (hea : 0 < ea) (heb : 0 < eb) (hA : 0 < A) (hd : 0 < d) (hs : 0 < s)
    (hne : ea - s + (eb + s) ≠ 0) (eCs : Cs = A / d * ea * eb / (ea + eb)) :
    A / d * (ea - s) * (eb + s) / (ea - s + (eb + s)) / Cs - 1 = (-(eb - ea)) * s / (ea * eb) - s ^ 2 / (ea * eb) := by
  subst eCs
  field_simp
  ring

end CapacitanceOfATwoLayerSpacer
